import Mathlib

/-!
# Velocity at the roller surface and wall shear rate in a flooded roller nip

A rigid roller presses a Newtonian liquid of constant viscosity mu onto a flat, rigid web. Both surfaces move at speed U. The flow is steady and two-dimensional, the gap is thin, inertia is neglected and the liquid does not slip at the walls. H is the local gap, and g is the pressure gradient dp/dx along the direction of travel x. At height y above the web, the velocity is u(y) = U − g·y·(H − y)/(2·mu).

The pressure gradient vanishes at the exit of the pressurised film, where the gap is hs. Since the flow rate is the same everywhere, dp/dx = 12·mu·U·(z − hs)/z³, where z is the local gap treated as a variable. For z > hs, the magnitude of the wall shear rate is therefore 6U·(z − hs)/z².
-/

open Real

namespace VelocityAtTheRollerSurfaceAnd

/-- At the roller surface, y = H, the parabolic velocity profile equals the surface speed U for any pressure gradient g. -/
theorem velocity_at_roller_surface_eq_surface_speed (H U mu g : ℝ) (hH : 0 < H) (hU : 0 < U) (hmu : 0 < mu) :
    U - g * H * (H - H) / (2 * mu) = U := by
  ring

/-- For a positive exit gap hs, the factor (z − hs)/z² in the wall shear rate has zero derivative with respect to the gap z at z = 2·hs. -/
theorem wall_shear_factor_stationary_at_twice_exit_gap (hs : ℝ) (hhs : 0 < hs) :
    deriv (fun z ↦ (z - hs) / z ^ 2) (2 * hs) = 0 := by
  have hder : HasDerivAt (fun z ↦ (z - hs) / z ^ 2) _ (2 * hs) :=
    ((hasDerivAt_id' _).sub_const hs).fun_div ((hasDerivAt_id' _).fun_pow 2) (by positivity)
  rw [hder.deriv]
  ring

end VelocityAtTheRollerSurfaceAnd
